import Mathlib

/-!
# Film thickness and fringe order from interference phases at two wavelengths

A transparent, uniform film of thickness ds is measured by two-wave interference at normal incidence, at vacuum wavelengths La and Lb with refractive indices na and nb. The fringe periods in thickness are La/(2na) and the larger Ps = Lb/(2nb). The phase difference advances one cycle over the range S = Ns·Ps, so Ns = S/Ps and the first period is S/(Ns+1). In cycles, the phase readings are xa = ds(Ns+1)/S + ea − ma and xb = ds/Ps + eb − mb. Here ea, eb are phase errors in cycles and ma, mb are fringe orders, treated as positive reals. The coarse thickness is dc = S(xa − xb + k), with k assumed correct, k = ma − mb. The estimate of the order mb is M = dc/Ps − xb. In the case Ns = 2, t denotes ds/S.
-/

open Real

namespace FilmThicknessAndFringeOrderFrom

/-- The reciprocals of the fringe periods La/(2na) and Lb/(2nb) differ by 2(na/La − nb/Lb). -/
theorem reciprocal_fringe_period_difference (La Lb na nb : ℝ) (hLa : 0 < La) (hLb : 0 < Lb) (hna : 0 < na) (hnb : 0 < nb) :
    1 / (La / (2 * na)) - 1 / (Lb / (2 * nb)) = 2 * (na / La - nb / Lb) := by
  field_simp

/-- When the range holds three fringes of the first wavelength and two of the second, the reduced thickness t cancels from 2xa − 3xb. What remains is 3mb − 2ma plus the error 2ea − 3eb. -/
theorem thickness_cancels_in_two_order_combination (t ea eb ma mb : ℝ) (ht : 0 < t) (hma : 0 < ma) (hmb : 0 < mb) :
    2 * (3 * t + ea - ma) - 3 * (2 * t + eb - mb) = 3 * mb - 2 * ma + 2 * ea - 3 * eb := by
  ring

/-- With k = ma − mb, the coarse thickness equals the true thickness ds plus the error S(ea − eb), where S = Ns·Ps. -/
theorem coarse_thickness_eq_true_thickness_plus_error (Ns Ps ds ea eb ma mb : ℝ) (hNs : 0 < Ns) (hPs : 0 < Ps) (hds : 0 < ds) (hma : 0 < ma)
    (hmb : 0 < mb) :
    Ns * Ps * (ds * (Ns + 1) / (Ns * Ps) + ea - ma - (ds / Ps + eb - mb) + ma - mb) = ds + Ns * Ps * (ea - eb) := by
  field_simp
  ring

/-- For the coarse thickness ds + S(ea − eb), the order estimate M equals the true order mb plus the error Ns·ea − (Ns + 1)·eb. -/
theorem order_estimate_eq_true_order_plus_error (Ns Ps ds ea eb mb : ℝ) (hNs : 0 < Ns) (hPs : 0 < Ps) (hds : 0 < ds) (hmb : 0 < mb) :
    (ds + Ns * Ps * (ea - eb)) / Ps - (ds / Ps + eb - mb) = mb + Ns * ea - (Ns + 1) * eb := by
  field_simp
  ring

/-- The squares of the partial derivatives of the order estimate M with respect to the phase errors ea and eb add up to Ns² + (Ns + 1)². -/
theorem order_estimate_sum_of_squared_sensitivities (Ns Ps ds ea eb mb : ℝ) (hNs : 0 < Ns) (hPs : 0 < Ps) (hds : 0 < ds) (hmb : 0 < mb) :
    (deriv (fun ea ↦ (ds + Ns * Ps * (ea - eb)) / Ps - (ds / Ps + eb - mb)) ea) ^ 2 + (deriv (fun eb ↦ (ds + Ns * Ps * (ea - eb)) / Ps - (ds / Ps + eb - mb)) eb) ^ 2 = Ns ^ 2 + (Ns + 1) ^ 2 := by
  have hder1 : HasDerivAt (fun ea ↦ (ds + Ns * Ps * (ea - eb)) / Ps - (ds / Ps + eb - mb)) _ ea :=
    (((((hasDerivAt_id' _).sub_const eb).const_mul (Ns * Ps)).const_add ds).div_const Ps).sub_const (ds / Ps + eb - mb)
  have hder2 : HasDerivAt (fun eb ↦ (ds + Ns * Ps * (ea - eb)) / Ps - (ds / Ps + eb - mb)) _ eb :=
    (((((hasDerivAt_id' _).const_sub ea).const_mul (Ns * Ps)).const_add ds).div_const Ps).fun_sub (((hasDerivAt_id' _).const_add (ds / Ps)).sub_const mb)
  rw [hder1.deriv, hder2.deriv]
  field_simp
  ring

/-- Twice the sum Ns² + (Ns + 1)² of the squared error weights in the order estimate equals (2Ns + 1)² + 1. -/
theorem twice_sum_of_squared_error_weights_completed_square (Ns : ℝ) (hNs : 0 < Ns) :
    2 * (Ns ^ 2 + (Ns + 1) ^ 2) = (2 * Ns + 1) ^ 2 + 1 := by
  ring

end FilmThicknessAndFringeOrderFrom
